import Mathlib

/-!
# Crossover temperature of the thermal instanton for hydrogen in niobium: rigid and moving host

A hydrogen atom of mass m jumps between two tetrahedral sites of niobium. The model potential is U(x, q) = V(x) − c1·x·q + K1·q²/2, with V(x) = −f1·x²/2 + g1·x⁴/4. Here x is the atom's position from the jump midpoint, q a host displacement of mass M, K1 the host stiffness and c1 the coupling. In a rigid lattice (q = 0), imaginary-time orbits oscillate between turning points ±Am, and thermal instantons exist below T₀ = ħ√(f1/m)/(2πk_B). With a moving host the crossover temperature T_c is set by the unstable mode at the saddle, and s = (T_c/T₀)² is the positive root of (s − 1)(s + kp·u) = gm·u, where u = m/M, gm = c1²/f1² and kp = K1/f1. These relations are premises; the theorems check algebra and calculus steps, taking x, Am and the coefficients positive.
-/

open Real

namespace CrossoverTemperatureOfTheThermalInstanton

/-- Twice the difference of the rigid-lattice potential between the position x and the turning point Am factorizes as 2[V(x) − V(Am)] = (Am² − x²)·[f1 − g1·(Am² + x²)/2]. -/
theorem rigid_lattice_potential_difference_factorizes (x Am f1 g1 : ℝ) (hx : 0 < x) (hAm : 0 < Am) (hf1 : 0 < f1) (hg1 : 0 < g1) :
    2 * ((-f1) * x ^ 2 / 2 + g1 * x ^ 4 / 4 - ((-f1) * Am ^ 2 / 2 + g1 * Am ^ 4 / 4)) = (Am ^ 2 - x ^ 2) * (f1 - g1 * (Am ^ 2 + x ^ 2) / 2) := by
  ring

/-- The expression s = [1 − kp·u + √((1 + kp·u)² + 4·gm·u)]/2 for the squared ratio (T_c/T₀)² has derivative gm with respect to the mass ratio u at the rigid-lattice limit u = 0, with gm and kp held fixed. -/
theorem squared_crossover_ratio_slope_at_zero_mass_ratio (gm kp : ℝ) (hgm : 0 < gm) (hkp : 0 < kp) :
    deriv (fun u ↦ (1 - kp * u + √((1 + kp * u) ^ 2 + 4 * gm * u)) / 2) 0 = gm := by
  have hder : HasDerivAt (fun u ↦ (1 - kp * u + √((1 + kp * u) ^ 2 + 4 * gm * u)) / 2) _ 0 :=
    ((((hasDerivAt_id' _).const_mul kp).const_sub 1).fun_add ((((((hasDerivAt_id' _).const_mul kp).const_add 1).fun_pow 2).fun_add ((hasDerivAt_id' _).const_mul (4 * gm))).sqrt (by positivity))).div_const 2
  rw [hder.deriv]
  simp
  ring

/-- At the relaxed host displacement q = c1·x/K1, the potential U equals −(f1 + c1²/K1)·x²/2 + g1·x⁴/4. This is the form of V with the barrier curvature f1 replaced by f1 + c1²/K1. -/
theorem relaxed_potential_is_quartic_with_shifted_curvature (x K1 f1 g1 c1 : ℝ) (hx : 0 < x) (hK1 : 0 < K1) (hf1 : 0 < f1) (hg1 : 0 < g1)
    (hc1 : 0 < c1) :
    (-f1) * x ^ 2 / 2 + g1 * x ^ 4 / 4 - c1 * x * (c1 * x / K1) + K1 * (c1 * x / K1) ^ 2 / 2 = (-(f1 + c1 ^ 2 / K1)) * x ^ 2 / 2 + g1 * x ^ 4 / 4 := by
  field_simp
  ring

end CrossoverTemperatureOfTheThermalInstanton
